import Mathlib

/-!
# Coupled-cluster two-electron ion in a dielectric cavity

Two electrons and a nucleus of charge Z (H⁻, Li⁺) are centred in a spherical cavity of radius aa in a dielectric of permittivity ε, with ff = 1 − 1/ε (atomic units). The mean surface potential vv induces a uniform surface charge −ff·aa·vv. The coupled-cluster doubles model uses a 1s orbital of exponent z and its breathing mode; x = z·aa. Here tt and ll are the excitation and Λ amplitudes, KK = z/8 is the exchange integral, and qq is the Hartree–Fock surface charge. Del = 4z²/3 − 3z/16 + qq·v is the gap between the doubly excited and reference configurations, whose surface potentials differ by v = 8x³exp(−2x)/(3·aa). The solvent coupling is kk = ff·aa·v² = (64/9)·ff·z·x⁵exp(−4x). The Hartree–Fock condition is taken as z = Z − 5/16 + qq·(1+2x)·exp(−2x).
-/

open Real

namespace CoupledClusterTwoElectronIonIn

/-- For positive KK, kk and Del, the derivative with respect to ll of the correlation free energy KK·tt + ll·(KK + Del·tt − KK·tt²) − kk·ll²·tt²/2 is KK + D·tt − KK·tt², where D = Del − kk·ll·tt is the effective gap. -/
theorem free_energy_derivative_in_lambda_amplitude (KK kk Del tt ll : ℝ) (hKK : 0 < KK) (hkk : 0 < kk) (hDel : 0 < Del) :
    deriv (fun ll ↦ KK * tt + ll * (KK + Del * tt - KK * tt ^ 2) - kk * ll ^ 2 * tt ^ 2 / 2) ll = KK + (Del - kk * ll * tt) * tt - KK * tt ^ 2 := by
  have hder : HasDerivAt (fun ll ↦ KK * tt + ll * (KK + Del * tt - KK * tt ^ 2) - kk * ll ^ 2 * tt ^ 2 / 2) _ ll :=
    (((hasDerivAt_id' _).mul_const (KK + Del * tt - KK * tt ^ 2)).const_add (KK * tt)).fun_sub (((((hasDerivAt_id' _).fun_pow 2).const_mul kk).mul_const (tt ^ 2)).div_const 2)
  rw [hder.deriv]
  ring

/-- For positive x, z and qq, with Z given by the Hartree–Fock condition, the reduced gap Del/KK equals its vacuum value (64Z − 29)/6 plus (32/3)·qq·η. Here η = (1 + 2x + 2x²)·exp(−2x) is the fraction of the 1s density outside the cavity. -/
theorem reduced_gap_eq_vacuum_value_plus_solvent_term (x z qq : ℝ) (hx : 0 < x) (hz : 0 < z) (hqq : 0 < qq) :
    (4 * z ^ 2 / 3 - 3 * z / 16 + qq * 8 * x ^ 3 * exp ((-2) * x) / (3 * x / z)) / (z / 8) = (64 * (z + 5 / 16 - qq * (1 + 2 * x) * exp ((-2) * x)) - 29) / 6 + 32 * qq * (1 + 2 * x + 2 * x ^ 2) * exp ((-2) * x) / 3 := by
  field_simp
  ring

/-- For positive aa, ff and vv, the polarization energy Q·vv + Q²/(2·ff·aa), evaluated at the induced surface charge Q = −ff·aa·vv, equals −ff·aa·vv²/2. -/
theorem polarization_energy_at_induced_charge (aa ff vv : ℝ) (haa : 0 < aa) (hff : 0 < ff) (hvv : 0 < vv) :
    (-ff) * aa * vv * vv + ((-ff) * aa * vv) ^ 2 / (2 * ff * aa) = (-ff) * aa * vv ^ 2 / 2 := by
  field_simp
  ring

/-- For a positive scaled cavity radius x, the factor x⁵·exp(−4x) of the solvent coupling has derivative 4·(5/4 − x)·x⁴·exp(−4x) with respect to x. -/
theorem solvent_coupling_factor_derivative_in_scaled_radius (x : ℝ) (hx : 0 < x) :
    deriv (fun x ↦ x ^ 5 * exp ((-4) * x)) x = 4 * (5 / 4 - x) * x ^ 4 * exp ((-4) * x) := by
  have hder : HasDerivAt (fun x ↦ x ^ 5 * exp ((-4) * x)) _ x :=
    ((hasDerivAt_id' _).fun_pow 5).fun_mul ((hasDerivAt_id' _).const_mul (-4)).exp
  rw [hder.deriv]
  ring

end CoupledClusterTwoElectronIonIn
